import Mathlib

/-!
# Imaginary-time propagation of a Gaussian in a harmonic oscillator

A harmonic oscillator of mass m and angular frequency w has the Hamiltonian H = −½∂²/∂x² + ½w²x², where x is the position multiplied by √(m/ħ) and energies are divided by ħ. The Gaussian trial function ψ_T = exp(−b·x²/2), with b > 0, is propagated in imaginary time t to ψ = exp(−tH)ψ_T = u^(−1/2)·exp(−a·x²/2).

The following closed forms are taken as given. The width parameter is a = w(b + w·tanh(wt))/(w + b·tanh(wt)), and the inverse square of the amplitude is u = cosh(wt) + (b/w)·sinh(wt). Mehler's kernel ⟨x|exp(−tH)|y⟩ is proportional to exp(−Ak·(x² + y²)/2 + Bk·xy), with Ak = w·coth(wt) and Bk = w/sinh(wt). The mixed energy ⟨ψ_T|H|ψ⟩/⟨ψ_T|ψ⟩ is b/2 + (w² − b²)/(2(b + a)).
-/

open Real

namespace ImaginaryTimePropagationOfAGaussian

/-- At t = 0 the closed form of the width parameter a equals the trial function's parameter b. -/
theorem width_parameter_at_time_zero (w b : ℝ) (hw : 0 < w) (hb : 0 < b) (hne : w + b * tanh (w * 0) ≠ 0) :
    w * (b + w * tanh (w * 0)) / (w + b * tanh (w * 0)) = b := by
  simp only [Real.sinh_eq, Real.cosh_eq, Real.tanh_eq_sinh_div_cosh]
  field_simp
  ring

/-- For t > 0 the logarithmic derivative (du/dt)/u of u = cosh(wt) + (b/w)·sinh(wt) equals the width parameter a. -/
theorem log_derivative_of_u_eq_width_parameter (t w b a u : ℝ) (ht : 0 < t) (hw : 0 < w) (hb : 0 < b)
    (ea : a = w * (b + w * tanh (w * t)) / (w + b * tanh (w * t)))
    (eu : u = cosh (w * t) + b / w * sinh (w * t)) :
    deriv (fun t ↦ cosh (w * t) + b / w * sinh (w * t)) t / u = a := by
  subst eu ea
  have hder : HasDerivAt (fun t ↦ cosh (w * t) + b / w * sinh (w * t)) _ t :=
    ((hasDerivAt_id' _).const_mul w).cosh.fun_add (((hasDerivAt_id' _).const_mul w).sinh.const_mul (b / w))
  rw [hder.deriv]
  simp only [Real.sinh_eq, Real.cosh_eq, Real.tanh_eq_sinh_div_cosh]
  field_simp
  ring

/-- For t > 0 the coefficients of Mehler's kernel satisfy Bk/(Ak + b) = 1/u, which is the squared amplitude of the propagated Gaussian. -/
theorem mehler_coefficient_ratio_eq_inverse_u (t w b Ak Bk u : ℝ) (ht : 0 < t) (hw : 0 < w) (hb : 0 < b)
    (eAk : Ak = w * cosh (w * t) / sinh (w * t)) (eBk : Bk = w / sinh (w * t))
    (eu : u = cosh (w * t) + b / w * sinh (w * t)) :
    Bk / (Ak + b) = 1 / u := by
  subst eu eBk eAk
  field_simp

/-- For the trial function with b = 2w, the closed form of the mixed energy equals 5w/8 at t = 0. -/
theorem initial_mixed_energy_for_trial_parameter_twice_frequency (w : ℝ) (hw : 0 < w)
    (hne : 2 * (2 * w + w * (2 * w + w * tanh (w * 0)) / (w + 2 * w * tanh (w * 0))) ≠ 0)
    (hne1 : w + 2 * w * tanh (w * 0) ≠ 0) :
    2 * w / 2 + (w ^ 2 - (2 * w) ^ 2) / (2 * (2 * w + w * (2 * w + w * tanh (w * 0)) / (w + 2 * w * tanh (w * 0)))) = 5 * w / 8 := by
  simp only [Real.sinh_eq, Real.cosh_eq, Real.tanh_eq_sinh_div_cosh]
  field_simp
  ring

end ImaginaryTimePropagationOfAGaussian
